import Mathlib

/-!
# Radiative lifetime of excitons with momentum-dark valleys in a WS₂ monolayer

A model WS₂ monolayer hosts bright K–K excitons and momentum-dark K–Q excitons, with three dark pockets per hole valley. The exciton gas is dilute and in thermal equilibrium, the bands are parabolic, and only direct photon emission causes decay.

A bright exciton radiates as a sheet current of angular frequency om in a medium of permittivity ep and permeability mup; kzz is the photon wavevector component normal to the layer.

For the thermal average, t is the thermal energy k_BT, taken as large against the bright exciton's kinetic energy at the edge of the light cone. d is the dark minus the bright band-minimum energy, m the bright exciton mass, md the density-of-states mass of one dark pocket, and g = 3 md/m. The lifetime is then proportional to t · (1 + g · exp(−d/t)) at fixed m, and to m · (1 + g · exp(−d/t)) at fixed t.
-/

open Real

namespace RadiativeLifetimeOfExcitonsWithMomentum

/-- For a longitudinal sheet current of given amplitude, the radiated power per area divided by its value at zero in-plane wavevector is kzz/k, where k = om · √(ep · mup) is the photon wave number. -/
theorem longitudinal_power_relative_to_zero_wavevector (om ep mup kzz : ℝ) (hom : 0 < om) (hep : 0 < ep) (hmup : 0 < mup) (hkzz : 0 < kzz) :
    kzz / (4 * ep * om) / (mup * om / (4 * om * √(ep * mup))) = kzz / (om * √(ep * mup)) := by
  grind

/-- The logarithmic derivative of t · (1 + g · exp(−d/t)) with respect to ln t is 1 plus d/t times the fraction of excitons that are dark. -/
theorem log_slope_of_lifetime_in_temperature (t g d : ℝ) (ht : 0 < t) (hg : 0 < g) :
    t * deriv (fun t ↦ log (t * (1 + g * exp ((-d) / t)))) t = 1 + d / t * g * exp ((-d) / t) / (1 + g * exp ((-d) / t)) := by
  have hder : HasDerivAt (fun t ↦ log (t * (1 + g * exp ((-d) / t)))) _ t :=
    ((hasDerivAt_id' _).fun_mul ((((hasDerivAt_const _ (-d)).fun_div (hasDerivAt_id' _) (by positivity)).exp.const_mul g).const_add 1)).log (by positivity)
  rw [hder.deriv]
  field_simp
  ring

/-- The bright exciton mass times the ratio of total to bright population equals the bright mass plus three times the dark-pocket mass weighted by the Boltzmann factor exp(−d/t). -/
theorem bright_mass_times_population_ratio (t m md d : ℝ) (ht : 0 < t) (hm : 0 < m) (hmd : 0 < md) :
    m * (1 + 3 * md / m * exp ((-d) / t)) = m + 3 * md * exp ((-d) / t) := by
  field_simp

end RadiativeLifetimeOfExcitonsWithMomentum
